import Mathlib

/-!
# Defect recombination and build-up of diffusion under ion irradiation

An ion beam creates vacancies and interstitials in equal numbers in a crystal. Both diffuse, and a pair annihilates when its distance falls to the capture radius rS. Around one vacancy, the stationary density of interstitials at distance rho is nS (1 − rS/rho), where nS is the density far away and DS is the sum of the diffusion coefficients of the two defects.

During build-up, yS is the vacancy density divided by its steady-state value. Interstitials are taken to be much faster than vacancies, recombination to dominate, and weak sinks to absorb both defects with equal strength k². The atomic diffusion coefficient is then proportional to yS + 1/yS, which is 2 in the steady state. With time u in units of 1/(2k²D_v), where D_v is the vacancy diffusion coefficient, yS obeys dyS/du = ½(1/yS − yS).
-/

open Real

namespace DefectRecombinationAndBuildUpOf

/-- For the interstitial density nS (1 − rS/rho), the inward diffusion current through a sphere of radius rho around the vacancy is 4π rS DS nS, whatever the value of rho. -/
theorem inward_interstitial_current_independent_of_radius (rho rS DS nS : ℝ) (hrho : 0 < rho) (hrS : 0 < rS) (hDS : 0 < DS) (hnS : 0 < nS) :
    4 * π * rho ^ 2 * DS * deriv (fun rho ↦ nS * (1 - rS / rho)) rho = 4 * π * rS * DS * nS := by
  have hder : HasDerivAt (fun rho ↦ nS * (1 - rS / rho)) _ rho :=
    (((hasDerivAt_const _ rS).fun_div (hasDerivAt_id' _) (by positivity)).const_sub 1).const_mul nS
  rw [hder.deriv]
  field_simp
  ring

/-- The scaled surplus of atomic diffusion over its steady-state value, yS + 1/yS − 2, multiplied by du/dyS = 2yS/(1 − yS²), equals 2(1 − yS)/(1 + yS). -/
theorem diffusion_surplus_per_change_in_vacancy_density (yS : ℝ) (hyS : 0 < yS) (hne : 1 - yS ^ 2 ≠ 0) :
    (yS + 1 / yS - 2) * 2 * yS / (1 - yS ^ 2) = 2 * (1 - yS) / (1 + yS) := by
  field_simp
  ring

end DefectRecombinationAndBuildUpOf
